import Mathlib

/-!
# Cross-talk between ion flux and ion energy in a dual-frequency plasma

A plasma is driven at angular frequencies w (low) and r·w (high) with voltage amplitudes Va and Vb across two sheaths in series; x = Va/Vb. Electrons (density n, charge −q) form a rigid slab; a sheath of thickness h carries voltage q·n·h²/(2·ep), ep being the vacuum permittivity. With one drive, of voltage amplitude Vamp and phase th, the slab displacement is s·cos(th). With both, it is y, with amplitudes sa (low frequency) and sb (high frequency).

The additive model assumes ion flux Γ = C·(w²·Va + (r·w)²·Vb), with C constant, and ion energy E = 3·q·(Va + Vb)/8. Flux and energy targets, expressed as voltages, are Aa = Γ/(C·w²) and Bb = 8·E/(3·q). In the shared-sheath model the sheath thicknesses are sa + sb ± y, and the power balance, taken as given, makes Γ proportional to (Va² + r²·Vb²)/(Va + Vb).
-/

open Real

namespace CrossTalkBetweenIonFluxAnd

/-- With one drive, the voltages across sheaths of thickness s·(1 + cos th) and s·(1 − cos th) differ by Vamp·cos th, where Vamp = 2·q·n·s²/ep. -/
theorem single_drive_sheath_voltage_difference (s n q ep th Vamp : ℝ) (hs : 0 < s) (hn : 0 < n) (hq : 0 < q) (hep : 0 < ep)
    (hth : 0 < th) (eVamp : Vamp = 2 * q * n * s ^ 2 / ep) :
    q * n * s ^ 2 / (2 * ep) * ((1 + cos th) ^ 2 - (1 - cos th) ^ 2) = Vamp * cos th := by
  subst eVamp
  ring

/-- In the additive model, the flux cross-talk ∂ln Γ/∂ln Va at Va = x·Vb equals x/(r² + x). The constant factor C is omitted from the flux. -/
theorem additive_flux_response_to_low_frequency_voltage (w Vb x r : ℝ) (hw : 0 < w) (hVb : 0 < Vb) (hx : 0 < x) (hr : 0 < r) :
    x * Vb * deriv (fun Va ↦ log (w ^ 2 * Va + (r * w) ^ 2 * Vb)) (x * Vb) = x / (r ^ 2 + x) := by
  have hder : HasDerivAt (fun Va ↦ log (w ^ 2 * Va + (r * w) ^ 2 * Vb)) _ (x * Vb) :=
    (((hasDerivAt_id' _).const_mul (w ^ 2)).add_const ((r * w) ^ 2 * Vb)).log (by positivity)
  rw [hder.deriv]
  field_simp
  ring

/-- In the additive model, the fractional response of the ion energy to the low-frequency voltage, ∂ln E/∂ln Va, equals x/(1 + x) at Va = x·Vb. -/
theorem additive_energy_response_to_low_frequency_voltage (q Vb x : ℝ) (hq : 0 < q) (hVb : 0 < Vb) (hx : 0 < x) :
    x * Vb * deriv (fun Va ↦ log (3 * q * (Va + Vb) / 8)) (x * Vb) = x / (1 + x) := by
  have hder : HasDerivAt (fun Va ↦ log (3 * q * (Va + Vb) / 8)) _ (x * Vb) :=
    ((((hasDerivAt_id' _).add_const Vb).const_mul (3 * q)).div_const 8).log (by positivity)
  rw [hder.deriv]
  field_simp
  ring

/-- For r² ≠ 1, the values Va = (r²·Bb − Aa)/(r² − 1) and Vb = (Aa − Bb)/(r² − 1) satisfy the additive model's flux condition Va + r²·Vb = Aa. -/
theorem voltage_settings_meet_flux_target (r Aa Bb : ℝ) (hr : 0 < r) (hAa : 0 < Aa) (hBb : 0 < Bb) (hne : r ^ 2 - 1 ≠ 0) :
    (r ^ 2 * Bb - Aa) / (r ^ 2 - 1) + r ^ 2 * (Aa - Bb) / (r ^ 2 - 1) = Aa := by
  field_simp
  ring

/-- For r² ≠ 1, the values Va = (r²·Bb − Aa)/(r² − 1) and Vb = (Aa − Bb)/(r² − 1) satisfy the additive model's energy condition Va + Vb = Bb. -/
theorem voltage_settings_meet_energy_target (r Aa Bb : ℝ) (hr : 0 < r) (hAa : 0 < Aa) (hBb : 0 < Bb) (hne : r ^ 2 - 1 ≠ 0) :
    (r ^ 2 * Bb - Aa) / (r ^ 2 - 1) + (Aa - Bb) / (r ^ 2 - 1) = Bb := by
  field_simp
  ring

/-- At the balanced point x = r, the additive model's target ratio Aa/Bb, written as (r + r²)/(1 + r), equals r. -/
theorem target_ratio_equals_frequency_ratio_at_balanced_point (r : ℝ) (hr : 0 < r) :
    (r + r ^ 2) / (1 + r) = r := by
  field_simp

/-- For the example of an ion energy proportional to 1 + √(Va + Vb), the fractional response to Va divided by the fractional response to Vb, assumed nonzero, equals Va/Vb. -/
theorem energy_separation_factor_for_square_root_example (Va Vb : ℝ) (hVa : 0 < Va) (hVb : 0 < Vb)
    (hne : Vb * deriv (fun Vb ↦ log (1 + √(Va + Vb))) Vb ≠ 0) :
    Va * deriv (fun Va ↦ log (1 + √(Va + Vb))) Va / (Vb * deriv (fun Vb ↦ log (1 + √(Va + Vb))) Vb) = Va / Vb := by
  have hder1 : HasDerivAt (fun Va ↦ log (1 + √(Va + Vb))) _ Va :=
    ((((hasDerivAt_id' _).add_const Vb).sqrt (by positivity)).const_add 1).log (by positivity)
  have hder2 : HasDerivAt (fun Vb ↦ log (1 + √(Va + Vb))) _ Vb :=
    ((((hasDerivAt_id' _).const_add Va).sqrt (by positivity)).const_add 1).log (by positivity)
  rw [hder1.deriv, hder2.deriv]
  field_simp

/-- For a slab displacement y > 0, the voltages across sheaths of thickness sa + sb + y and sa + sb − y differ by 2·q·n·(sa + sb)·y/ep. -/
theorem shared_sheath_voltage_difference (n q ep y sa sb : ℝ) (hn : 0 < n) (hq : 0 < q) (hep : 0 < ep) (hy : 0 < y) (hsa : 0 < sa)
    (hsb : 0 < sb) :
    q * n / (2 * ep) * ((sa + sb + y) ^ 2 - (sa + sb - y) ^ 2) = 2 * q * n * (sa + sb) * y / ep := by
  ring

/-- With the shared-sheath voltage amplitudes Va = 2·q·n·(sa + sb)·sa/ep and Vb = 2·q·n·(sa + sb)·sb/ep, the quantity ep·Va²/(2·q·(Va + Vb)) equals n·sa². -/
theorem shared_sheath_displacement_amplitude_from_voltages (n q ep sa sb : ℝ) (hn : 0 < n) (hq : 0 < q) (hep : 0 < ep) (hsa : 0 < sa) (hsb : 0 < sb) :
    ep * (2 * q * n * (sa + sb) * sa / ep) ^ 2 / (2 * q * (2 * q * n * (sa + sb) * sa / ep + 2 * q * n * (sa + sb) * sb / ep)) = n * sa ^ 2 := by
  field_simp

/-- For an ion flux proportional to (Va² + r²·Vb²)/(Va + Vb), the flux cross-talk ∂ln Γ/∂ln Va at Va = x·Vb equals 2·x²/(r² + x²) − x/(1 + x). -/
theorem shared_sheath_flux_response_to_low_frequency_voltage (Vb x r : ℝ) (hVb : 0 < Vb) (hx : 0 < x) (hr : 0 < r) :
    x * Vb * deriv (fun Va ↦ log ((Va ^ 2 + r ^ 2 * Vb ^ 2) / (Va + Vb))) (x * Vb) = 2 * x ^ 2 / (r ^ 2 + x ^ 2) - x / (1 + x) := by
  have hder : HasDerivAt (fun Va ↦ log ((Va ^ 2 + r ^ 2 * Vb ^ 2) / (Va + Vb))) _ (x * Vb) :=
    ((((hasDerivAt_id' _).fun_pow 2).add_const (r ^ 2 * Vb ^ 2)).fun_div ((hasDerivAt_id' _).add_const Vb) (by positivity)).log (by positivity)
  rw [hder.deriv]
  field_simp
  ring

end CrossTalkBetweenIonFluxAnd
